import Mathlib

/-!
# Atomic flow in a metal line: parallel diffusion paths and vacancy hops

An electric field and the electron wind drive atoms along a metal line at uniform temperature T.

In the first theorem, the line has two parallel diffusion paths with effective charges z1 and z2. d1 and d2 are the path diffusivities, each times the path's share of the cross-section. f = eE is the elementary charge times the field along the line, and gr = dμ/dx is the gradient of the atomic chemical potential; both are uniform across the section. Flows are written without the common factor A/(ΩkT), with cross-section A and atomic volume Ω.

In the second theorem, atoms hop by exchange with vacancies, whose numbers keep their equilibrium values. Here d1 is the spacing of neighbouring slabs, gr is the exchange rate in each direction without a force, and y = F/(kT) is the force on an atom divided by the thermal energy. The net atom flow is 2·gr·sinh(y·d1/2).
-/

open Real

namespace AtomicFlowInAMetalLine

/-- The atomic flows along two parallel paths add up to the flow along a single path with the summed diffusivity and the diffusivity-weighted mean of the two effective charges. -/
theorem parallel_path_flows_add_to_single_flow_with_weighted_charge (z1 z2 d1 d2 f gr : ℝ) (hd1 : 0 < d1) (hd2 : 0 < d2) (hf : 0 < f) (hgr : 0 < gr) :
    d1 * (z1 * f - gr) + d2 * (z2 * f - gr) = (d1 + d2) * ((d1 * z1 + d2 * z2) / (d1 + d2) * f - gr) := by
  field_simp
  ring

/-- The derivative of the net atom flow with respect to y, taken at zero force, is the exchange rate times the slab spacing. -/
theorem deriv_net_hop_flow_at_zero_force (d1 gr : ℝ) (hd1 : 0 < d1) (hgr : 0 < gr) :
    deriv (fun y ↦ 2 * gr * sinh (y * d1 / 2)) 0 = gr * d1 := by
  have hder : HasDerivAt (fun y ↦ 2 * gr * sinh (y * d1 / 2)) _ 0 :=
    (((hasDerivAt_id' _).mul_const d1).div_const 2).sinh.const_mul (2 * gr)
  rw [hder.deriv]
  simp
  ring

end AtomicFlowInAMetalLine
